import Mathlib

/-!
# Meniscus slope, midplane velocity and wall shear stress in capillary filling of a parallel gap

Capillarity draws an underfill liquid into the gap between a laminate (z = 0) and a die (z = hs), two rigid parallel walls. The liquid is incompressible and Newtonian, with viscosity vis and surface tension gs. It flows parallel to the walls without slip; inertia and gravity are neglected. The meniscus x = f(z), with x along the flow, has slope y = df/dz and keeps its static shape, meeting both walls at the contact angle tha. The inlet and the gas ahead are at ambient pressure, so the capillary pressure 2·gs·cos(tha)/hs drops linearly over the wetted length Xs, giving a pressure gradient of magnitude G = 2·gs·cos(tha)/(hs·Xs). The velocity profile is taken as the parabola u(z) = G·z·(hs − z)/(2·vis), or, in terms of the mean velocity Us, u(z) = 6·Us·z·(hs − z)/hs².
-/

open Real

namespace MeniscusSlopeMidplaneVelocityAndWall

/-- For a positive meniscus slope y, the x component y/√(1 + y²) of the unit tangent has the derivative 1/(√(1 + y²))³ with respect to y. -/
theorem deriv_meniscus_tangent_component_wrt_slope (y : ℝ) (hy : 0 < y) :
    deriv (fun y ↦ y / √(1 + y ^ 2)) y = 1 / (√(1 + y ^ 2)) ^ 3 := by
  have hder : HasDerivAt (fun y ↦ y / √(1 + y ^ 2)) _ y :=
    (hasDerivAt_id' _).fun_div ((((hasDerivAt_id' _).fun_pow 2).const_add 1).sqrt (by positivity)) (by positivity)
  rw [hder.deriv]
  field_simp
  rw [Real.sq_sqrt (by positivity)]
  ring

/-- The parabolic profile with mean velocity Us has the value 3·Us/2 on the midplane z = hs/2. -/
theorem midplane_velocity_eq_three_halves_mean_velocity (hs Us : ℝ) (hhs : 0 < hs) (hUs : 0 < Us) :
    6 * Us * (hs / 2) * (hs - hs / 2) / hs ^ 2 = 3 * Us / 2 := by
  field_simp
  ring

/-- For the parabolic profile with mean velocity Us, the shear stress vis·du/dz at the wall z = 0 is 6·vis·Us/hs. -/
theorem wall_shear_stress_from_mean_velocity (hs vis Us : ℝ) (hhs : 0 < hs) (hvis : 0 < vis) (hUs : 0 < Us) :
    vis * deriv (fun z ↦ 6 * Us * z * (hs - z) / hs ^ 2) 0 = 6 * vis * Us / hs := by
  have hder : HasDerivAt (fun z ↦ 6 * Us * z * (hs - z) / hs ^ 2) _ 0 :=
    (((hasDerivAt_id' _).const_mul (6 * Us)).fun_mul ((hasDerivAt_id' _).const_sub hs)).div_const (hs ^ 2)
  rw [hder.deriv]
  field_simp
  ring

/-- For the parabolic profile driven by the pressure gradient of magnitude 2·gs·cos(tha)/(hs·Xs), the shear stress vis·du/dz at the wall z = 0 is gs·cos(tha)/Xs. At a given wetted length it depends on neither the viscosity nor the gap height. -/
theorem wall_shear_stress_in_capillary_driven_flow (hs vis gs Xs tha : ℝ) (hhs : 0 < hs) (hvis : 0 < vis) (hgs : 0 < gs) (hXs : 0 < Xs)
    (htha : 0 < tha) :
    vis * deriv (fun z ↦ 2 * gs * cos tha / (hs * Xs) * z * (hs - z) / (2 * vis)) 0 = gs * cos tha / Xs := by
  have hder : HasDerivAt (fun z ↦ 2 * gs * cos tha / (hs * Xs) * z * (hs - z) / (2 * vis)) _ 0 :=
    (((hasDerivAt_id' _).const_mul (2 * gs * cos tha / (hs * Xs))).fun_mul ((hasDerivAt_id' _).const_sub hs)).div_const (2 * vis)
  rw [hder.deriv]
  field_simp
  ring

end MeniscusSlopeMidplaneVelocityAndWall
